import Mathlib

/-!
# Diffusion of metal through an ionising plasma slab

Thermalised metal atoms, dilute in a uniform gas at rest, diffuse in steady state through a plasma slab from the magnetron face (x = 0) to a wafer (x = L). They are ionised at a constant frequency ν, and the ions do not recombine in the slab. Fluxes are positive towards the wafer.

L is the slab thickness, D the diffusion coefficient of the neutral atoms, and ell = √(D/ν) their ionisation length. J is the net neutral flux at x = 0. Di is the diffusion coefficient of the metal ions, which move without a mean force and have zero density at both faces. The neutral density at the wafer is either zero or set by a finite removal speed w, the ratio of neutral flux to neutral density there.
-/

open Real

namespace DiffusionOfMetalThroughAnIonising

/-- The neutral density profile that vanishes at the wafer gives a diffusive flux J at the magnetron face. -/
theorem neutral_flux_at_magnetron_face_for_zero_wafer_density (L ell J D : ℝ) (hL : 0 < L) (hell : 0 < ell) (hJ : 0 < J) (hD : 0 < D) :
    (-D) * deriv (fun x ↦ J * ell / D * sinh ((L - x) / ell) / cosh (L / ell)) 0 = J := by
  have hder : HasDerivAt (fun x ↦ J * ell / D * sinh ((L - x) / ell) / cosh (L / ell)) _ 0 :=
    ((((hasDerivAt_id' _).const_sub L).div_const ell).sinh.const_mul (J * ell / D)).div_const (cosh (L / ell))
  rw [hder.deriv]
  field_simp
  ring

/-- For zero neutral density at the wafer, the ion density profile gives a diffusive ion flux of −J (1 − tanh(L/ell) · ell/L) at the magnetron face. -/
theorem ion_flux_at_magnetron_face (L ell J D Di : ℝ) (hL : 0 < L) (hell : 0 < ell) (hJ : 0 < J) (hD : 0 < D) (hDi : 0 < Di) :
    (-Di) * deriv (fun x ↦ (J * ell * tanh (L / ell) * (1 - x / L) - D * (J * ell / D * sinh ((L - x) / ell) / cosh (L / ell))) / Di) 0 = (-J) * (1 - tanh (L / ell) * ell / L) := by
  have hder : HasDerivAt (fun x ↦ (J * ell * tanh (L / ell) * (1 - x / L) - D * (J * ell / D * sinh ((L - x) / ell) / cosh (L / ell))) / Di) _ 0 :=
    (((((hasDerivAt_id' _).div_const L).const_sub 1).const_mul (J * ell * tanh (L / ell))).fun_sub ((((((hasDerivAt_id' _).const_sub L).div_const ell).sinh.const_mul (J * ell / D)).div_const (cosh (L / ell))).const_mul D)).div_const Di
  rw [hder.deriv]
  field_simp
  ring

/-- The neutral density profile for a finite removal speed w at the wafer gives a diffusive flux J at the magnetron face. -/
theorem neutral_flux_at_magnetron_face_for_finite_removal_speed (L ell J D w : ℝ) (hL : 0 < L) (hell : 0 < ell) (hJ : 0 < J) (hD : 0 < D) (hw : 0 < w) :
    (-D) * deriv (fun x ↦ J * (ell / D * sinh ((L - x) / ell) + cosh ((L - x) / ell) / w) / (cosh (L / ell) + D / (w * ell) * sinh (L / ell))) 0 = J := by
  have hder : HasDerivAt (fun x ↦ J * (ell / D * sinh ((L - x) / ell) + cosh ((L - x) / ell) / w) / (cosh (L / ell) + D / (w * ell) * sinh (L / ell))) _ 0 :=
    ((((((hasDerivAt_id' _).const_sub L).div_const ell).sinh.const_mul (ell / D)).fun_add ((((hasDerivAt_id' _).const_sub L).div_const ell).cosh.div_const w)).const_mul J).div_const (cosh (L / ell) + D / (w * ell) * sinh (L / ell))
  rw [hder.deriv]
  field_simp
  ring

/-- For the neutral density profile with finite removal speed, the diffusive flux at the wafer equals w times the neutral density there. -/
theorem neutral_flux_at_wafer_eq_removal_speed_mul_density (L ell J D w : ℝ) (hL : 0 < L) (hell : 0 < ell) (hJ : 0 < J) (hD : 0 < D) (hw : 0 < w) :
    (-D) * deriv (fun x ↦ J * (ell / D * sinh ((L - x) / ell) + cosh ((L - x) / ell) / w) / (cosh (L / ell) + D / (w * ell) * sinh (L / ell))) L = w * (J * (ell / D * sinh ((L - L) / ell) + cosh ((L - L) / ell) / w) / (cosh (L / ell) + D / (w * ell) * sinh (L / ell))) := by
  have hder : HasDerivAt (fun x ↦ J * (ell / D * sinh ((L - x) / ell) + cosh ((L - x) / ell) / w) / (cosh (L / ell) + D / (w * ell) * sinh (L / ell))) _ L :=
    ((((((hasDerivAt_id' _).const_sub L).div_const ell).sinh.const_mul (ell / D)).fun_add ((((hasDerivAt_id' _).const_sub L).div_const ell).cosh.div_const w)).const_mul J).div_const (cosh (L / ell) + D / (w * ell) * sinh (L / ell))
  rw [hder.deriv]
  simp only [Real.sinh_eq, Real.cosh_eq, Real.tanh_eq_sinh_div_cosh]
  field_simp
  ring

end DiffusionOfMetalThroughAnIonising
